import Mathlib

/-!
# Damage energy density of a phosphorus implant in germanium: logarithmic derivatives

Phosphorus ions implanted into germanium deposit damage energy in the crystal. The depth x is positive into the crystal, with the surface at x = 0. The damage energy of each ion is spread on average as a Gaussian in depth, with centre Rd > 0 and standard deviation s. Contributions add in proportion to the dose Q, the number of ions per unit area, with no recovery, and the surface stays in place. The damage energy per unit volume at depth x is then Q · v / (√(2π) · s) · exp(−(x − Rd)² / (2s²)). Here v is the damage energy per ion given by the area under the whole Gaussian, including the tail at x < 0 outside the crystal. The function log is the natural logarithm.
-/

open Real

namespace DamageEnergyDensityOfAPhosphorus

/-- The derivative of the logarithm of the damage energy density with respect to the depth x is −(x − Rd)/s². -/
theorem deriv_log_energy_density_wrt_depth (Q v s Rd x : ℝ) (hQ : 0 < Q) (hv : 0 < v) (hs : 0 < s) (hRd : 0 < Rd) :
    deriv (fun x ↦ log (Q * v / (√(2 * π) * s) * exp ((-(x - Rd) ^ 2) / (2 * s ^ 2)))) x = (-(x - Rd)) / s ^ 2 := by
  have hder : HasDerivAt (fun x ↦ log (Q * v / (√(2 * π) * s) * exp ((-(x - Rd) ^ 2) / (2 * s ^ 2)))) _ x :=
    (((((hasDerivAt_id' _).sub_const Rd).fun_pow 2).fun_neg.div_const (2 * s ^ 2)).exp.const_mul (Q * v / (√(2 * π) * s))).log (by positivity)
  rw [hder.deriv]
  field_simp
  ring

/-- At fixed depth, dose, energy per ion and profile centre, the derivative of the logarithm of the damage energy density with respect to the standard deviation s is ((x − Rd)²/s² − 1)/s. -/
theorem deriv_log_energy_density_wrt_standard_deviation (Q v s Rd x : ℝ) (hQ : 0 < Q) (hv : 0 < v) (hs : 0 < s) (hRd : 0 < Rd) :
    deriv (fun s ↦ log (Q * v / (√(2 * π) * s) * exp ((-(x - Rd) ^ 2) / (2 * s ^ 2)))) s = ((x - Rd) ^ 2 / s ^ 2 - 1) / s := by
  have hder : HasDerivAt (fun s ↦ log (Q * v / (√(2 * π) * s) * exp ((-(x - Rd) ^ 2) / (2 * s ^ 2)))) _ s :=
    (((hasDerivAt_const _ (Q * v)).fun_div ((hasDerivAt_id' _).const_mul (√(2 * π))) (by positivity)).fun_mul ((hasDerivAt_const _ (-(x - Rd) ^ 2)).fun_div (((hasDerivAt_id' _).fun_pow 2).const_mul 2) (by positivity)).exp).log (by positivity)
  rw [hder.deriv]
  field_simp
  ring

end DamageEnergyDensityOfAPhosphorus
